import Mathlib

/-!
# Platinum on silicon converted to PtSi: volume change and uncertainty of the silicon molar volume

A platinum film of thickness a on silicon reacts completely to PtSi of thickness b, and the top surface drops by d (positive downwards). The layers are flat and void-free, the area is fixed, no atoms are lost, and the 1:1 composition is assumed. The silicon consumed then has thickness b + d − a.

Per unit platinum thickness, r = (b + d − a)/a of silicon is consumed and s = b/a of silicide forms. The relative volume change against both reactants is φ = s/(1 + r) − 1. With n the moles of platinum per unit area, the molar volume of silicon is (b + d − a)/n.

The standard uncertainties of a, b, d, n are ua, ub, ud, un. Errors are independent, have zero mean and are propagated to first order. All eight variables are taken positive.
-/

open Real

namespace PlatinumOnSiliconConvertedToPtsi

/-- The relative volume change s/(1 + r) − 1, with s = b/a and r = (b + d − a)/a, equals −d/(b + d). The platinum thickness a cancels. -/
theorem volume_change_eq_neg_drop_div_reactant_thickness (a b d : ℝ) (ha : 0 < a) (hb : 0 < b) (hd : 0 < d) (hne : 1 + (b + d - a) / a ≠ 0) :
    b / a / (1 + (b + d - a) / a) - 1 = (-d) / (b + d) := by
  grind

/-- At fixed surface drop d, the derivative of the volume change −d/(b + d) with respect to the silicide thickness b is d/(b + d)². -/
theorem deriv_volume_change_wrt_silicide_thickness (b d : ℝ) (hb : 0 < b) (hd : 0 < d) :
    deriv (fun b ↦ (-d) / (b + d)) b = d / (b + d) ^ 2 := by
  have hder : HasDerivAt (fun b ↦ (-d) / (b + d)) _ b :=
    (hasDerivAt_const _ (-d)).fun_div ((hasDerivAt_id' _).add_const d) (by positivity)
  rw [hder.deriv]
  ring

/-- At fixed silicide thickness b, the derivative of the volume change −d/(b + d) with respect to the surface drop d is −b/(b + d)². -/
theorem deriv_volume_change_wrt_surface_drop (b d : ℝ) (hb : 0 < b) (hd : 0 < d) :
    deriv (fun d ↦ (-d) / (b + d)) d = (-b) / (b + d) ^ 2 := by
  have hder : HasDerivAt (fun d ↦ (-d) / (b + d)) _ d :=
    (hasDerivAt_id' _).fun_neg.fun_div ((hasDerivAt_id' _).const_add b) (by positivity)
  rw [hder.deriv]
  ring

/-- For the silicon molar volume (b + d − a)/n, the squared partial derivatives with respect to a, b, d and n, each multiplied by the corresponding squared uncertainty, sum to (ua² + ub² + ud²)/n² + (b + d − a)²·un²/n⁴. -/
theorem first_order_variance_of_silicon_molar_volume (a b d n ua ub ud un : ℝ) (ha : 0 < a) (hb : 0 < b) (hd : 0 < d) (hn : 0 < n)
    (hua : 0 < ua) (hub : 0 < ub) (hud : 0 < ud) (hun : 0 < un) :
    (deriv (fun a ↦ (b + d - a) / n) a) ^ 2 * ua ^ 2 + (deriv (fun b ↦ (b + d - a) / n) b) ^ 2 * ub ^ 2 + (deriv (fun d ↦ (b + d - a) / n) d) ^ 2 * ud ^ 2 + (deriv (fun n ↦ (b + d - a) / n) n) ^ 2 * un ^ 2 = (ua ^ 2 + ub ^ 2 + ud ^ 2) / n ^ 2 + (b + d - a) ^ 2 * un ^ 2 / n ^ 4 := by
  have hder1 : HasDerivAt (fun a ↦ (b + d - a) / n) _ a :=
    ((hasDerivAt_id' _).const_sub (b + d)).div_const n
  have hder2 : HasDerivAt (fun b ↦ (b + d - a) / n) _ b :=
    (((hasDerivAt_id' _).add_const d).sub_const a).div_const n
  have hder3 : HasDerivAt (fun d ↦ (b + d - a) / n) _ d :=
    (((hasDerivAt_id' _).const_add b).sub_const a).div_const n
  have hder4 : HasDerivAt (fun n ↦ (b + d - a) / n) _ n :=
    (hasDerivAt_const _ (b + d - a)).fun_div (hasDerivAt_id' _) (by positivity)
  rw [hder1.deriv, hder2.deriv, hder3.deriv, hder4.deriv]
  ring

end PlatinumOnSiliconConvertedToPtsi
